import Mathlib

/-!
# Gate current of a floating-gate cell when returning electrons have their own ionisation yield

In an n-channel floating-gate cell, each channel electron makes on average m1 holes by impact ionisation, each electron-made hole makes m2 electrons that return to the oxide interface, and each returning electron makes m3 holes. Channel and returning electrons enter the floating gate with probabilities p1 and p2, respectively. Currents are steady, carriers act independently, nothing recombines, and the other carriers created neither ionise nor are injected.

For loop gain m2·m3 < 1, summing all generations gives, per source electron, H = m1/(1−m2·m3) electron-made holes and N = m1·m2/(1−m2·m3) returning electrons. Relative to the source current, the gate current is G = p1 + p2·N and the body current is H + N. The theorems start from these expressions. Equal yields, m3 = m1, give N₀ = m1·m2/(1−m1·m2). Write η = m2·(m3−m1)/(1−m1·m2). Parameters are positive and denominators nonzero.
-/

open Real

namespace GateCurrentOfAFloatingGate

/-- The feedback denominator 1 − m2·m3 equals the equal-yield denominator 1 − m1·m2 times 1 − η. -/
theorem feedback_denominator_factorises (m1 m2 m3 : ℝ) (hm1 : 0 < m1) (hm2 : 0 < m2) (hm3 : 0 < m3) (hne : 1 - m1 * m2 ≠ 0) :
    (1 - m1 * m2) * (1 - m2 * (m3 - m1) / (1 - m1 * m2)) = 1 - m2 * m3 := by
  field_simp
  ring

/-- The derivative of the relative gate current G with respect to the returning electrons' yield m3, taken at m3 = m1, is p2·m1·m2²/(1 − m1·m2)². -/
theorem gate_current_deriv_returner_yield_at_equal_yields (m1 m2 p1 p2 : ℝ) (hm1 : 0 < m1) (hm2 : 0 < m2) (hp1 : 0 < p1) (hp2 : 0 < p2)
    (hne : 1 - m2 * m1 ≠ 0) (hne1 : (1 - m1 * m2) ^ 2 ≠ 0) :
    deriv (fun m3 ↦ p1 + p2 * m1 * m2 / (1 - m2 * m3)) m1 = p2 * m1 * m2 ^ 2 / (1 - m1 * m2) ^ 2 := by
  have hder : HasDerivAt (fun m3 ↦ p1 + p2 * m1 * m2 / (1 - m2 * m3)) _ m1 :=
    ((hasDerivAt_const _ (p2 * m1 * m2)).fun_div (((hasDerivAt_id' _).const_mul m2).const_sub 1) (by positivity)).const_add p1
  rw [hder.deriv]
  ring

/-- The returning electrons' contribution p2·N to the relative gate current is exactly the sum of its equal-yield value p2·N₀, the first correction p2·m1·m2²·(m3 − m1)/(1 − m1·m2)² and the remainder p2·N₀·η²/(1 − η). -/
theorem secondary_gate_current_first_correction_and_remainder (m1 m2 m3 p2 : ℝ) (hm1 : 0 < m1) (hm2 : 0 < m2) (hm3 : 0 < m3) (hp2 : 0 < p2)
    (hne : 1 - m2 * m3 ≠ 0) (hne1 : 1 - m1 * m2 ≠ 0) (hne2 : (1 - m1 * m2) ^ 2 ≠ 0)
    (hne3 : 1 - m2 * (m3 - m1) / (1 - m1 * m2) ≠ 0) :
    p2 * m1 * m2 / (1 - m2 * m3) = p2 * m1 * m2 / (1 - m1 * m2) + p2 * m1 * m2 ^ 2 * (m3 - m1) / (1 - m1 * m2) ^ 2 + p2 * (m1 * m2 / (1 - m1 * m2)) * (m2 * (m3 - m1) / (1 - m1 * m2)) ^ 2 / (1 - m2 * (m3 - m1) / (1 - m1 * m2)) := by
  grind

/-- The loop gain m2·m3 minus the expansion parameter η equals m1·m2·(1 − m2·m3)/(1 − m1·m2). -/
theorem loop_gain_sub_expansion_parameter (m1 m2 m3 : ℝ) (hm1 : 0 < m1) (hm2 : 0 < m2) (hm3 : 0 < m3) (hne : 1 - m1 * m2 ≠ 0) :
    m2 * m3 - m2 * (m3 - m1) / (1 - m1 * m2) = m1 * m2 * (1 - m2 * m3) / (1 - m1 * m2) := by
  grind

/-- The ratio of N − N₀, the returning electrons that the equal-yield formula omits, to N₀ − m1·m2, those it counts beyond the first generation, is (m3/m1 − 1)/(1 − m2·m3). -/
theorem omitted_to_retained_feedback_ratio (m1 m2 m3 : ℝ) (hm1 : 0 < m1) (hm2 : 0 < m2) (hm3 : 0 < m3)
    (hne : m1 * m2 / (1 - m1 * m2) - m1 * m2 ≠ 0) (hne1 : 1 - m2 * m3 ≠ 0)
    (hne2 : 1 - m1 * m2 ≠ 0) :
    (m1 * m2 / (1 - m2 * m3) - m1 * m2 / (1 - m1 * m2)) / (m1 * m2 / (1 - m1 * m2) - m1 * m2) = (m3 / m1 - 1) / (1 - m2 * m3) := by
  field_simp
  ring

/-- At fixed m1, the hole yield m2 times the derivative of ln N₀ with respect to m2 equals 1/(1 − m1·m2). -/
theorem equal_yield_returners_log_deriv_hole_yield (m1 m2 : ℝ) (hm1 : 0 < m1) (hm2 : 0 < m2) (hne : 1 - m1 * m2 ≠ 0) :
    m2 * deriv (fun m2 ↦ log (m1 * m2 / (1 - m1 * m2))) m2 = 1 / (1 - m1 * m2) := by
  have hder : HasDerivAt (fun m2 ↦ log (m1 * m2 / (1 - m1 * m2))) _ m2 :=
    (((hasDerivAt_id' _).const_mul m1).fun_div (((hasDerivAt_id' _).const_mul m1).const_sub 1) hne).log (by positivity)
  rw [hder.deriv]
  field_simp
  ring

/-- The relative gate current G equals p1 plus p2·m2/(1 + m2) times the relative body current H + N. The yield m3 enters this form only through the body current. -/
theorem gate_current_in_terms_of_body_current (m1 m2 m3 p1 p2 : ℝ) (hm1 : 0 < m1) (hm2 : 0 < m2) (hm3 : 0 < m3) (hp1 : 0 < p1)
    (hp2 : 0 < p2) (hne : 1 - m2 * m3 ≠ 0) :
    p1 + p2 * m2 / (1 + m2) * (m1 / (1 - m2 * m3) + m1 * m2 / (1 - m2 * m3)) = p1 + p2 * m1 * m2 / (1 - m2 * m3) := by
  field_simp

end GateCurrentOfAFloatingGate
